import Mathlib

/-!
# Flux amplitude of a thermal grating in Cattaneo conduction

A rigid conductor with heat capacity per volume c, conductivity k and relaxation time τ obeys energy balance and the Cattaneo law τ ∂q/∂t + q = −k ∂θ/∂x. It carries a thermal grating of wavenumber K, with temperature deviation θ = A cos Kx and heat flux q = B sin Kx. At time t = 0, A = A₀ and B = 0.

The scaled time is z = t/τ. The scaled amplitudes are A/A₀ for temperature and B/(A₀√(kc/τ)) for flux, and the coupling is p = K√(kτ/c).

For p < 1/2, the coupling is po, the scaled temperature and flux amplitudes are ao and bo, and mu1 = √(1/4 − po²). For p = 1/2, the scaled temperature and flux amplitudes are ac and bc.
-/

open Real

namespace FluxAmplitudeOfAThermalGrating

/-- For coupling below 1/2, the stated flux amplitude bo has the derivative po·ao − bo with respect to scaled time. This is the Cattaneo law for the scaled grating amplitudes. -/
theorem overdamped_flux_amplitude_satisfies_cattaneo_law (z mu1 ao po bo : ℝ) (hz : 0 < z) (hmu1 : 0 < mu1)
    (eao : ao = exp ((-z) / 2) * (cosh (mu1 * z) + sinh (mu1 * z) / (2 * mu1)))
    (epo : po = √(1 / 4 - mu1 ^ 2)) (ebo : bo = po / mu1 * exp ((-z) / 2) * sinh (mu1 * z)) :
    deriv (fun z ↦ √(1 / 4 - mu1 ^ 2) / mu1 * exp ((-z) / 2) * sinh (mu1 * z)) z = po * ao - bo := by
  subst ebo epo eao
  have hder : HasDerivAt (fun z ↦ √(1 / 4 - mu1 ^ 2) / mu1 * exp ((-z) / 2) * sinh (mu1 * z)) _ z :=
    (((hasDerivAt_id' _).fun_neg.div_const 2).exp.const_mul (√(1 / 4 - mu1 ^ 2) / mu1)).fun_mul ((hasDerivAt_id' _).const_mul mu1).sinh
  rw [hder.deriv]
  field_simp
  ring

/-- For coupling equal to 1/2, the stated flux amplitude bc has the derivative ac/2 − bc with respect to scaled time, which is the Cattaneo law at this coupling. -/
theorem critical_flux_amplitude_satisfies_cattaneo_law (z ac bc : ℝ) (hz : 0 < z) (eac : ac = exp ((-z) / 2) * (1 + z / 2))
    (ebc : bc = z / 2 * exp ((-z) / 2)) :
    deriv (fun z ↦ z / 2 * exp ((-z) / 2)) z = ac / 2 - bc := by
  subst ebc eac
  have hder : HasDerivAt (fun z ↦ z / 2 * exp ((-z) / 2)) _ z :=
    ((hasDerivAt_id' _).div_const 2).fun_mul ((hasDerivAt_id' _).fun_neg.div_const 2).exp
  rw [hder.deriv]
  ring

end FluxAmplitudeOfAThermalGrating
